import Mathlib

/-!
# Whole-angle gyroscope with anisotropic damping: pattern-angle stability and rate scale error

A two-mode resonator gyroscope with angular gain k turns at rate Ω. Its principal amplitude decay rates differ by Gs > 0. The standing wave's angle ps in the mode plane, measured from the direction of least damping, is taken to obey d(ps)/dt = −r − (Gs/2)·sin(2·ps), with r = kΩ. The pattern locks for |Ω| below Ωc = Gs/(2k) and precesses above it.

The gain is inferred from the precession times of two runs at rates Ω₁ and Ω₂, with Sa = Ω₁²/Ωc² and Sb = Ω₂²/Ωc². The margins m1 = Sa − 1 and m2 = Sb − Sa are positive. To first order, δk/k = (e₁ − e₂)/(Sb − Sa), where e₁ and e₂ are the runs' error terms. A relative error wa = δΩ/Ω common to both rates gives e₁ = Sa·wa and e₂ = Sb·wa.
-/

open Real

namespace WholeAngleGyroscopeWithAnisotropicDamping

/-- The derivative of the pattern's angular velocity −r − (Gs/2)·sin(2·ps) with respect to the pattern angle ps is −Gs·cos(2·ps). -/
theorem deriv_of_pattern_angle_rate_wrt_angle (ps r Gs : ℝ) (hGs : 0 < Gs) :
    deriv (fun ps ↦ (-r) - Gs / 2 * sin (2 * ps)) ps = (-Gs) * cos (2 * ps) := by
  have hder : HasDerivAt (fun ps ↦ (-r) - Gs / 2 * sin (2 * ps)) _ ps :=
    (((hasDerivAt_id' _).const_mul 2).sin.const_mul (Gs / 2)).const_sub (-r)
  rw [hder.deriv]
  ring

/-- For two runs above threshold whose rotation rates share the relative error wa, the first-order expression (Sa·wa − Sb·wa)/(Sb − Sa) for the relative error of the gain equals −wa. -/
theorem common_rate_scale_error_gives_opposite_gain_error (wa m1 m2 Sa Sb : ℝ) (hm1 : 0 < m1) (hm2 : 0 < m2) (hne : Sb - Sa ≠ 0)
    (eSa : Sa = 1 + m1) (eSb : Sb = 1 + m1 + m2) :
    (Sa * wa - Sb * wa) / (Sb - Sa) = -wa := by
  subst eSb eSa
  field_simp
  ring

end WholeAngleGyroscopeWithAnisotropicDamping
